import Mathlib

/-!
# Current-dependent kinetic inductance of a Ginzburg–Landau wire

A superconducting wire carries a dc current I; magnetic energy, normal current and fluctuations are neglected. Its order parameter is a plane wave with wavenumber q and amplitude f relative to the zero-current value. With coherence length ξ, k = qξ; j = I/I₀, where I₀ is 3√3/2 times the depairing current. The dimensionless Ginzburg–Landau potential at fixed current is g = −f² + f⁴/2 + f²k² − 2jk.

The following expressions are taken as given. In units of the zero-current inductance L₀, the small-signal kinetic inductance is L_s = 1/(1 − 3k²) when the amplitude follows the current and L_f = 1/(1 − k²) when it is frozen. If the amplitude relaxes by τ df/dt = −½ ∂g/∂f, disturbances on the stable branch (3k² < 1) decay with time constant τ_I = τ/[2(1 − 3k²)], and the wire's equivalent circuit contains a resistance R = (L_s − L_f)/τ_I.
-/

open Real

namespace CurrentDependentKineticInductanceOfA

/-- For positive f, j and k, the derivative of the potential g with respect to the reduced phase gradient k, at fixed amplitude f and current j, is 2(f²k − j). -/
theorem potential_deriv_wrt_phase_gradient (f j k : ℝ) (hf : 0 < f) (hj : 0 < j) (hk : 0 < k) :
    deriv (fun k ↦ (-f ^ 2) + f ^ 4 / 2 + f ^ 2 * k ^ 2 - 2 * j * k) k = 2 * (f ^ 2 * k - j) := by
  have hder : HasDerivAt (fun k ↦ (-f ^ 2) + f ^ 4 / 2 + f ^ 2 * k ^ 2 - 2 * j * k) _ k :=
    ((((hasDerivAt_id' _).fun_pow 2).const_mul (f ^ 2)).const_add ((-f ^ 2) + f ^ 4 / 2)).fun_sub ((hasDerivAt_id' _).const_mul (2 * j))
  rw [hder.deriv]
  ring

/-- For k > 0 with 3k² ≠ 1 and k² ≠ 1, the difference L_s − L_f times 2(1 − 3k²) equals 4k²/(1 − k²). On the stable branch this is the resistance R in units of L₀/τ. -/
theorem equivalent_resistance_closed_form (k : ℝ) (hk : 0 < k) (hne : 1 - 3 * k ^ 2 ≠ 0) (hne1 : 1 - k ^ 2 ≠ 0) :
    (1 / (1 - 3 * k ^ 2) - 1 / (1 - k ^ 2)) * 2 * (1 - 3 * k ^ 2) = 4 * k ^ 2 / (1 - k ^ 2) := by
  field_simp
  ring

/-- For k > 0 with 3k² ≠ 1 and k² ≠ 1, the increments of the two inductances over their zero-current value obey (L_s − 1)(1 − 3k²) = 3(1 − k²)(L_f − 1), with inductances in units of L₀. -/
theorem relation_between_inductance_increments (k : ℝ) (hk : 0 < k) (hne : 1 - 3 * k ^ 2 ≠ 0) (hne1 : 1 - k ^ 2 ≠ 0) :
    (1 / (1 - 3 * k ^ 2) - 1) * (1 - 3 * k ^ 2) = 3 * (1 - k ^ 2) * (1 / (1 - k ^ 2) - 1) := by
  field_simp
  ring

end CurrentDependentKineticInductanceOfA
